import Mathlib

/-!
# Two electron levels at the drain end of a transistor

Two sparsely occupied electron levels at the drain end of a silicon transistor are in steady state. They exchange electrons with source and drain, and with each other through one phonon mode in thermal equilibrium at the lattice temperature T. The phonon energy equals the level spacing, and y is this energy divided by kT. Electrons drop from the upper to the lower level at rate dn and are lifted at rate dn·exp(−y). The lower and upper levels exchange electrons with source equilibrium at rates p1 and p2, and with drain equilibrium at rates q1 and q2. G1 and G2 are the occupations of the lower and upper level, each divided by its value in equilibrium with the source; d is the same ratio for equilibrium with the drain. Ds is the determinant of the two balance equations, whose solutions for G1 and G2 are taken as given.
-/

open Real

namespace TwoElectronLevelsAtTheDrain

/-- For the thermal phonon number n = 1/(exp(y) − 1), the ratio n/(n + 1) of absorption to emission equals exp(−y). -/
theorem phonon_absorption_emission_ratio (y : ℝ) (hy : 0 < y) (hne : 1 / (exp y - 1) + 1 ≠ 0) (hne1 : exp y - 1 ≠ 0) :
    1 / (exp y - 1) / (1 / (exp y - 1) + 1) = exp (-y) := by
  simp only [Real.exp_add, Real.exp_sub, Real.exp_neg]
  field_simp
  ring

/-- The amount 1 − G2 by which the upper level's relative occupation differs from source equilibrium equals (1 − d)·(q2·(p1 + q1 + dn·exp(−y)) + dn·q1)/Ds. -/
theorem upper_level_shortfall_from_source_equilibrium (p1 p2 q1 q2 dn y d Ds G2 : ℝ) (hp1 : 0 < p1) (hp2 : 0 < p2) (hq1 : 0 < q1)
    (hq2 : 0 < q2) (hdn : 0 < dn) (hy : 0 < y) (hd : 0 < d)
    (eDs : Ds = (p1 + q1) * (p2 + q2) + dn * (p1 + q1) + dn * exp (-y) * (p2 + q2))
    (eG2 : G2 = d + (1 - d) * (p2 * (p1 + q1 + dn * exp (-y)) + dn * p1) / Ds) :
    1 - G2 = (1 - d) * (q2 * (p1 + q1 + dn * exp (-y)) + dn * q1) / Ds := by
  subst eG2 eDs
  field_simp
  ring

/-- The relative occupations of the upper and lower level differ by G2 − G1 = (1 − d)·(p2·q1 − p1·q2)/Ds. -/
theorem relative_occupation_difference (p1 p2 q1 q2 dn y d Ds G1 G2 : ℝ) (hp1 : 0 < p1) (hp2 : 0 < p2) (hq1 : 0 < q1)
    (hq2 : 0 < q2) (hdn : 0 < dn) (hy : 0 < y) (hd : 0 < d)
    (eDs : Ds = (p1 + q1) * (p2 + q2) + dn * (p1 + q1) + dn * exp (-y) * (p2 + q2))
    (eG1 : G1 = d + (1 - d) * (p1 * (p2 + q2 + dn) + dn * exp (-y) * p2) / Ds)
    (eG2 : G2 = d + (1 - d) * (p2 * (p1 + q1 + dn * exp (-y)) + dn * p1) / Ds) :
    G2 - G1 = (1 - d) * (p2 * q1 - p1 * q2) / Ds := by
  subst eG2 eG1 eDs
  ring

end TwoElectronLevelsAtTheDrain
